import Mathlib

/-!
# Variance and instrument time in linewidth sampling on wafers

An atomic force microscope estimates the mean linewidth of a lot of wafers from n sites on each measured wafer. Each reading is the lot mean plus a wafer deviation of variance Vw and a site deviation of variance Vs, which includes the reading error. All deviations have mean zero and are mutually uncorrelated, and the estimate is the plain average of all readings. Loading takes the instrument time Cw per wafer, measuring takes Cs per site, and the times add. The variance of the estimate times the total instrument time is then f = (Vw + Vs/n)·(Cw + n·Cs), whatever the number of wafers. Here n is treated as a positive real number, and Vw, Vs, Cw and Cs are positive.
-/

open Real

namespace VarianceAndInstrumentTimeInLinewidth

/-- The derivative of the product of variance and total time with respect to the number n of sites per wafer is Vw·Cs − Vs·Cw/n². -/
theorem deriv_variance_time_product (Vw Vs Cw Cs n : ℝ) (hVw : 0 < Vw) (hVs : 0 < Vs) (hCw : 0 < Cw) (hCs : 0 < Cs)
    (hn : 0 < n) :
    deriv (fun n ↦ (Vw + Vs / n) * (Cw + n * Cs)) n = Vw * Cs - Vs * Cw / n ^ 2 := by
  have hder : HasDerivAt (fun n ↦ (Vw + Vs / n) * (Cw + n * Cs)) _ n :=
    (((hasDerivAt_const _ Vs).fun_div (hasDerivAt_id' _) (by positivity)).const_add Vw).fun_mul (((hasDerivAt_id' _).mul_const Cs).const_add Cw)
  rw [hder.deriv]
  field_simp
  ring

/-- Going from n to n + 1 sites per wafer changes the product of variance and total time by Vw·Cs − Vs·Cw/(n(n + 1)). -/
theorem variance_time_product_change_for_one_more_site (Vw Vs Cw Cs n f : ℝ) (hVw : 0 < Vw) (hVs : 0 < Vs) (hCw : 0 < Cw) (hCs : 0 < Cs)
    (hn : 0 < n) (ef : f = (Vw + Vs / n) * (Cw + n * Cs)) :
    (Vw + Vs / (n + 1)) * (Cw + (n + 1) * Cs) - f = Vw * Cs - Vs * Cw / (n * (n + 1)) := by
  subst ef
  field_simp
  ring

end VarianceAndInstrumentTimeInLinewidth
